import Mathlib

/-!
# Effective Pockels coefficient and best in-plane angle of a barium titanate film

A single-domain barium titanate film (crystal class C₄ᵥ) has its polar axis in the film plane. Light travels in this plane, with its polarization parallel to a uniform static drive field and perpendicular to its direction of travel. Birefringence without the drive is neglected. If x is the cosine of the angle between the drive field and the polar axis, the effective Pockels coefficient is B·x − (B − r)·x³. Here r is the Pockels coefficient r₃₃, and B is the combination r₁₃ + 2r₄₂. For B > 3r/2, xs = √(B/(3(B − r))) is the cosine of the angle between 0 and π/2 at which the effective coefficient is largest.
-/

open Real

namespace EffectivePockelsCoefficientAndBestIn

/-- At the angle whose cosine is xs, the effective Pockels coefficient equals (2B/3)·xs. -/
theorem effective_pockels_coefficient_at_best_angle (B r xs : ℝ) (hB : 0 < B) (hr : 0 < r) (hne : 3 * (B - r) ≠ 0)
    (exs : xs = √(B / (3 * (B - r)))) :
    B * xs - (B - r) * xs ^ 3 = 2 * B / 3 * xs := by
  subst exs
  grind

/-- The squared tangent of the angle whose cosine is xs, written as (1 − xs²)/xs², equals 2 − 3r/B. -/
theorem tan_sq_of_best_angle (B r xs : ℝ) (hB : 0 < B) (hr : 0 < r) (hne : 3 * (B - r) ≠ 0) (hne1 : xs ^ 2 ≠ 0)
    (exs : xs = √(B / (3 * (B - r)))) :
    (1 - xs ^ 2) / xs ^ 2 = 2 - 3 * r / B := by
  subst exs
  grind

end EffectivePockelsCoefficientAndBestIn
